import Mathlib

/-!
# Field acceleration and breakdown strength in the thermochemical model

A linear, isotropic, uniformly polarised dielectric film fails when a fixed fraction of its identical weak bonds has broken by thermal activation. Broken bonds do not re-form, and the Lorentz local field, (kap + 2)/3 times the macroscopic field Ef, acts on each bond. Here kap is the relative permittivity, H the activation enthalpy at zero field, p the increase of the bond's dipole moment along the field from the initial to the transition state, and b = 1/(k_B·T). The parameters H, p, kap and the attempt frequency are independent of field and temperature. The activation barrier is H − p·(kap + 2)/3·Ef, and the logarithm of the time to failure is b times this barrier plus a constant. The breakdown field, at which the barrier vanishes, is 3·H/(p·(kap + 2)).
-/

open Real

namespace FieldAccelerationAndBreakdownStrengthIn

/-- The negative derivative of b times the activation barrier with respect to the macroscopic field is b·p·(kap + 2)/3. This is the field acceleration parameter. -/
theorem field_acceleration_eq (kap H p b Ef : ℝ) (hkap : 0 < kap) (hH : 0 < H) (hp : 0 < p) (hb : 0 < b) (hEf : 0 < Ef) :
    -deriv (fun Ef ↦ b * (H - p * (1 + (kap - 1) / 3) * Ef)) Ef = b * p * (kap + 2) / 3 := by
  have hder : HasDerivAt (fun Ef ↦ b * (H - p * (1 + (kap - 1) / 3) * Ef)) _ Ef :=
    (((hasDerivAt_id' _).const_mul (p * (1 + (kap - 1) / 3))).const_sub H).const_mul b
  rw [hder.deriv]
  ring

/-- The derivative of b times the activation barrier with respect to b, at fixed field, is H times one minus the ratio of the macroscopic field to the breakdown field. -/
theorem arrhenius_slope_eq_remaining_barrier (kap H p b Ef : ℝ) (hkap : 0 < kap) (hH : 0 < H) (hp : 0 < p) (hb : 0 < b) (hEf : 0 < Ef) :
    deriv (fun b ↦ b * (H - p * (kap + 2) / 3 * Ef)) b = H * (1 - Ef * p * (kap + 2) / (3 * H)) := by
  have hder : HasDerivAt (fun b ↦ b * (H - p * (kap + 2) / 3 * Ef)) _ b :=
    (hasDerivAt_id' _).mul_const (H - p * (kap + 2) / 3 * Ef)
  rw [hder.deriv]
  field_simp

/-- The derivative of the breakdown field with respect to the relative permittivity is −3·H/(p·(kap + 2)²). -/
theorem deriv_breakdown_field_wrt_permittivity (kap H p : ℝ) (hkap : 0 < kap) (hH : 0 < H) (hp : 0 < p) :
    deriv (fun kap ↦ 3 * H / (p * (kap + 2))) kap = (-3) * H / (p * (kap + 2) ^ 2) := by
  have hder : HasDerivAt (fun kap ↦ 3 * H / (p * (kap + 2))) _ kap :=
    (hasDerivAt_const _ (3 * H)).fun_div (((hasDerivAt_id' _).add_const 2).const_mul p) (by positivity)
  rw [hder.deriv]
  field_simp
  ring

/-- The derivative of the product of relative permittivity and breakdown field with respect to the relative permittivity is 6·H/(p·(kap + 2)²). -/
theorem deriv_permittivity_mul_breakdown_field (kap H p : ℝ) (hkap : 0 < kap) (hH : 0 < H) (hp : 0 < p) :
    deriv (fun kap ↦ 3 * H * kap / (p * (kap + 2))) kap = 6 * H / (p * (kap + 2) ^ 2) := by
  have hder : HasDerivAt (fun kap ↦ 3 * H * kap / (p * (kap + 2))) _ kap :=
    ((hasDerivAt_id' _).const_mul (3 * H)).fun_div (((hasDerivAt_id' _).add_const 2).const_mul p) (by positivity)
  rw [hder.deriv]
  field_simp
  ring

end FieldAccelerationAndBreakdownStrengthIn
